import Mathlib

/-!
# Diffusion and Surface Reaction at a Dissolving Ceria Sphere

A dense ceria (CeO₂) sphere of present radius r dissolves in a stagnant, unbounded liquid. A reagent diffuses to its surface with constant diffusion coefficient D and is consumed only there, irreversibly, one molecule per CeO₂ formula unit. The surface reaction is first order: per unit area and time it consumes k times the reagent concentration at the surface, in moles. The concentration field is taken as quasi-steady, that is, as the steady field for the present radius.

Far from the sphere the reagent concentration is c, in moles per volume. The distance from the sphere's centre is x. J is the number of moles of reagent arriving per unit area and time at the surface, counted positive toward the sphere. rho is the mass density of the solid and M the molar mass of CeO₂.
-/

open Real

namespace DiffusionAndSurfaceReactionAtA

/-- For the concentration profile c − J·r²/(D·x) with J = c/(1/k + r/D), the diffusive flux toward the sphere at x = r equals k times the concentration there. -/
theorem diffusive_flux_eq_reaction_rate_at_surface (r D k c : ℝ) (hr : 0 < r) (hD : 0 < D) (hk : 0 < k) (hc : 0 < c) :
    D * deriv (fun x ↦ c - c / (1 / k + r / D) * r ^ 2 / (D * x)) r = k * (c - c / (1 / k + r / D) * r ^ 2 / (D * r)) := by
  have hder : HasDerivAt (fun x ↦ c - c / (1 / k + r / D) * r ^ 2 / (D * x)) _ r :=
    ((hasDerivAt_const _ (c / (1 / k + r / D) * r ^ 2)).fun_div ((hasDerivAt_id' _).const_mul D) (by positivity)).const_sub c
  rw [hder.deriv]
  field_simp
  ring

/-- The derivative of the amount of CeO₂ in the sphere, 4π·r³·rho/(3·M), with respect to its radius is the surface area times the molar density rho/M. -/
theorem deriv_moles_of_ceria_wrt_radius (r rho M : ℝ) (hr : 0 < r) (hrho : 0 < rho) (hM : 0 < M) :
    deriv (fun r ↦ 4 * π * r ^ 3 * rho / (3 * M)) r = 4 * π * r ^ 2 * rho / M := by
  have hder : HasDerivAt (fun r ↦ 4 * π * r ^ 3 * rho / (3 * M)) _ r :=
    ((((hasDerivAt_id' _).fun_pow 3).const_mul (4 * π)).mul_const rho).div_const (3 * M)
  rw [hder.deriv]
  ring

/-- With J = c/(1/k + r/D), a surface receding at the constant speed (M/rho)·J for the time r²/D covers the fraction (M·c/rho)·k·r/(D + k·r) of the radius r. -/
theorem fractional_recession_during_diffusion_time (r D k c rho M J : ℝ) (hr : 0 < r) (hD : 0 < D) (hk : 0 < k) (hc : 0 < c)
    (hrho : 0 < rho) (hM : 0 < M) (eJ : J = c / (1 / k + r / D)) :
    M / rho * J * r ^ 2 / D / r = M * c / rho * k * r / (D + k * r) := by
  subst eJ
  field_simp

end DiffusionAndSurfaceReactionAtA
